import Mathlib

/-!
# Hyperfine structure: the Casimir formula and the quadrupole constant B

A nucleus (spin p, quadrupole moment Q, magnetic moment μ_I) and electrons (angular momentum q) couple to total F, in units of ħ. The first-order quadrupole shift is given by Casimir's formula

B[(3/4)K(K+1) − p(p+1)q(q+1)]/[2p(2p−1)q(2q−1)], where K = F(F+1)−p(p+1)−q(q+1).

For one nonrelativistic electron (σ = +1) or hole (σ = −1) with orbital angular momentum ll ≥ 1, assuming a central field, spherical unpolarised closed shells and spin g factor 2, the quadrupole and magnetic constants are

B = σ(e²Q/4πε₀)⟨r⁻³⟩·(2q−1)/(2q+2),
A = (μ₀/4π)μ_Bμ_I⟨r⁻³⟩·2ll(ll+1)/[pq(q+1)],

with r the electron–nucleus distance and μ_B the Bohr magneton.

The coordinates x, y, z locate nuclear charge from the nuclear centre, along the field gradient's principal axes. With V the electrons' potential, its isotropic part dropped, v1 = ∂²V/∂x², v2 = ∂²V/∂y² and −(v1+v2) = ∂²V/∂z² at the centre.
-/

open Real

namespace HyperfineStructureTheCasimirFormulaAnd

/-- For a diagonal traceless field gradient V_αβ, the quadratic term (1/2) Σ V_αβ X_α X_β of the potential at X = (x, y, z) equals (1/6) Σ V_αβ (3X_α X_β − δ_αβ X²). This is stated for positive x, y, z, v1 and v2. -/
theorem quadratic_potential_term_eq_quadrupole_form (x y z v1 v2 : ℝ) (hx : 0 < x) (hy : 0 < y) (hz : 0 < z) (hv1 : 0 < v1) (hv2 : 0 < v2) :
    (v1 * x ^ 2 + v2 * y ^ 2 - (v1 + v2) * z ^ 2) / 2 = (v1 * (3 * x ^ 2 - (x ^ 2 + y ^ 2 + z ^ 2)) + v2 * (3 * y ^ 2 - (x ^ 2 + y ^ 2 + z ^ 2)) - (v1 + v2) * (3 * z ^ 2 - (x ^ 2 + y ^ 2 + z ^ 2))) / 6 := by
  ring

/-- At K = 2pq, the value for the top level F = p + q, the coefficient of B in the Casimir formula equals 1/4, provided p and q are positive and the denominator is nonzero. -/
theorem casimir_coefficient_of_top_level_eq_one_quarter (p q : ℝ) (hp : 0 < p) (hq : 0 < q) (hne : 2 * p * (2 * p - 1) * q * (2 * q - 1) ≠ 0) :
    (3 / 4 * 2 * p * q * (2 * p * q + 1) - p * (p + 1) * q * (q + 1)) / (2 * p * (2 * p - 1) * q * (2 * q - 1)) = 1 / 4 := by
  grind

end HyperfineStructureTheCasimirFormulaAnd
